import Mathlib

/-!
# Charging a gate capacitance through a resistor with a linear supply ramp

A gate of constant capacitance Cs is charged from zero through a constant series resistance R, with time constant tau = R·Cs. The supply voltage rises linearly from zero to the final value Vs over the ramp time tr and then stays at Vs. The time t counts from the start of the ramp. The current i into the gate obeys the loop equation tau·di/dt + i = Cs·d(supply voltage)/dt, whose right-hand side is Cs·Vs/tr during the ramp and zero afterwards. The current starts at zero and is continuous at tr; i1 is the current during the ramp and i2 the current after it. The symbol phit is φ(x) = (x − 1 + exp(−x))/x² at x = tr/tau. By Joule's law, it is the total heat left in R, in units of Cs·Vs²; this heat integral is not proved here.
-/

open Real

namespace ChargingAGateCapacitanceThroughA

/-- The current during the ramp, i1 = (Cs·Vs/tr)·(1 − exp(−t/tau)), satisfies the loop equation tau·di1/dt + i1 = Cs·Vs/tr. -/
theorem ramp_current_satisfies_loop_equation (t tr tau Cs Vs i1 : ℝ) (ht : 0 < t) (htr : 0 < tr) (htau : 0 < tau) (hCs : 0 < Cs)
    (hVs : 0 < Vs) (ei1 : i1 = Cs * Vs / tr * (1 - exp ((-t) / tau))) :
    tau * deriv (fun t ↦ Cs * Vs / tr * (1 - exp ((-t) / tau))) t + i1 = Cs * Vs / tr := by
  subst ei1
  have hder : HasDerivAt (fun t ↦ Cs * Vs / tr * (1 - exp ((-t) / tau))) _ t :=
    (((hasDerivAt_id' _).fun_neg.div_const tau).exp.const_sub 1).const_mul (Cs * Vs / tr)
  rw [hder.deriv]
  field_simp
  ring

/-- The current after the ramp, i2 = (Cs·Vs/tr)·(1 − exp(−tr/tau))·exp(−(t − tr)/tau), satisfies the loop equation for a constant supply voltage, tau·di2/dt + i2 = 0. -/
theorem tail_current_satisfies_homogeneous_loop_equation (t tr tau Cs Vs i2 : ℝ) (ht : 0 < t) (htr : 0 < tr) (htau : 0 < tau) (hCs : 0 < Cs)
    (hVs : 0 < Vs)
    (ei2 : i2 = Cs * Vs / tr * (1 - exp ((-tr) / tau)) * exp ((-(t - tr)) / tau)) :
    tau * deriv (fun t ↦ Cs * Vs / tr * (1 - exp ((-tr) / tau)) * exp ((-(t - tr)) / tau)) t + i2 = 0 := by
  subst ei2
  have hder : HasDerivAt (fun t ↦ Cs * Vs / tr * (1 - exp ((-tr) / tau)) * exp ((-(t - tr)) / tau)) _ t :=
    (((hasDerivAt_id' _).sub_const tr).fun_neg.div_const tau).exp.const_mul (Cs * Vs / tr * (1 - exp ((-tr) / tau)))
  rw [hder.deriv]
  field_simp
  ring

/-- The heat factor phit = (tr/tau − 1 + exp(−tr/tau))·(tau/tr)² can be written as (tau/tr)·[1 − (tau/tr)·(1 − exp(−tr/tau))]. -/
theorem heat_factor_in_terms_of_tau_over_ramp_time (tr tau phit : ℝ) (htr : 0 < tr) (htau : 0 < tau)
    (ephit : phit = (tr / tau - 1 + exp ((-tr) / tau)) * (tau / tr) ^ 2) :
    tau / tr * (1 - tau / tr * (1 - exp ((-tr) / tau))) = phit := by
  subst ephit
  field_simp
  ring

end ChargingAGateCapacitanceThroughA
